import Mathlib

/-!
# Logarithmic derivative of the instanton velocity for the cosine potential and the quartic double well

A particle tunnels in one dimension between equivalent wells of a dimensionless potential U(y), where y is the dimensionless position and U = 0, U″ = 1 at the minima. The instanton is the classical path in imaginary time between neighbouring minima; its velocity is v = √(2U). In the theorems, x is imaginary time in units of 1/ω, with ω the angular frequency of small oscillations in a well, and the instanton crosses the barrier top at x = 0. The quantity r = (dv/dx)/v is the logarithmic derivative of the velocity.

For the cosine potential U = 1 + cos y, vc and rc denote v and r. For the quartic double well U = (1 − y²)²/8, vd and rd denote v and r. Their closed forms enter as hypotheses, and the theorems check that each r agrees with its v.
-/

open Real

namespace LogarithmicDerivativeOfTheInstantonVelocity

/-- For the cosine potential, the instanton velocity vc = 2/cosh x has the logarithmic derivative rc = −tanh x at every imaginary time x > 0. -/
theorem cosine_instanton_velocity_log_derivative (x rc vc : ℝ) (hx : 0 < x) (erc : rc = -tanh x) (evc : vc = 2 / cosh x) :
    deriv (fun x ↦ 2 / cosh x) x / vc = rc := by
  subst evc erc
  have hder : HasDerivAt (fun x ↦ 2 / cosh x) _ x :=
    (hasDerivAt_const _ 2).fun_div (hasDerivAt_id' _).cosh (by positivity)
  rw [hder.deriv]
  simp only [Real.sinh_eq, Real.cosh_eq, Real.tanh_eq_sinh_div_cosh]
  field_simp
  ring

/-- For the quartic double well, the instanton velocity vd = 1/(2 cosh²(x/2)) has the logarithmic derivative rd = −tanh(x/2) at every imaginary time x > 0. -/
theorem double_well_instanton_velocity_log_derivative (x rd vd : ℝ) (hx : 0 < x) (erd : rd = -tanh (x / 2))
    (evd : vd = 1 / (2 * (cosh (x / 2)) ^ 2)) :
    deriv (fun x ↦ 1 / (2 * (cosh (x / 2)) ^ 2)) x / vd = rd := by
  subst evd erd
  have hder : HasDerivAt (fun x ↦ 1 / (2 * (cosh (x / 2)) ^ 2)) _ x :=
    (hasDerivAt_const _ 1).fun_div ((((hasDerivAt_id' _).div_const 2).cosh.fun_pow 2).const_mul 2) (by positivity)
  rw [hder.deriv]
  simp only [Real.sinh_eq, Real.cosh_eq, Real.tanh_eq_sinh_div_cosh]
  field_simp
  ring

end LogarithmicDerivativeOfTheInstantonVelocity
